import Mathlib

/-!
# Coqblin-Schrieffer exchange and its weak-coupling scaling

An ion's single f electron occupies an ns-fold degenerate level (energy ε_f, repulsion U) and hybridises weakly, with amplitude V, with a band of density ρ per channel. Removing it costs d0 = −ε_f; adding another costs d2 = ε_f+U; both far exceed the band's half width Λ. Second-order elimination of V gives the Coqblin-Schrieffer exchange J = J₀+J₂, with J₀ = V²/d0 and J₂ = V²/d2, potential scattering −J₂ and a constant −J₀. The symbol ek is a band orbital's depth below the Fermi level.

At weak coupling, narrowing the band changes g = ρJ according to the one-loop equation dg/d ln Λ = −ns·g²; bs is the coefficient of a hypothetical further term +bs·g³. The symbol gs is the running coupling g, except alongside x = ln(Λ/Λ₀), where it is g at a reference half width Λ₀.
-/

open Real

namespace CoqblinSchriefferExchangeAndItsWeak

/-- The coupling V²/(d0 − ek) through the empty f level, for a band orbital at depth ek ≠ d0, differs from its Fermi-level value V²/d0 by the fraction ek/(d0 − ek) of that value. -/
theorem relative_change_of_f0_coupling_below_fermi_level (d0 ek : ℝ) (hd0 : 0 < d0) (hek : 0 < ek) (hne : d0 - ek ≠ 0) :
    d0 / (d0 - ek) - 1 = ek / (d0 - ek) := by
  field_simp
  ring

/-- For a band shrunk to one orbital per channel at the Fermi level, the exchange term −(ns − 1)J, the potential term −(ns − 1)J₂ and the constant −J₀ add up to −ns·J₀ − 2(ns − 1)J₂, the expression for the second-order shift in the Anderson model. The common factor V² is divided out. -/
theorem effective_shift_terms_sum_to_second_order_shift (d0 d2 ns : ℝ) (hd0 : 0 < d0) (hd2 : 0 < d2) (hns : 0 < ns) :
    (-(ns - 1)) * (1 / d0 + 1 / d2) - (ns - 1) / d2 - 1 / d0 = (-ns) / d0 - 2 * (ns - 1) / d2 := by
  ring

/-- For gs > 0 and x > 0, the coupling g(x) = 1/(1/gs + ns·x) satisfies the one-loop scaling equation dg/dx = −ns·g². -/
theorem running_coupling_solves_one_loop_equation (gs x ns : ℝ) (hgs : 0 < gs) (hx : 0 < x) (hns : 0 < ns) :
    deriv (fun x ↦ 1 / (1 / gs + ns * x)) x = (-ns) * (1 / (1 / gs + ns * x)) ^ 2 := by
  have hder : HasDerivAt (fun x ↦ 1 / (1 / gs + ns * x)) _ x :=
    (hasDerivAt_const _ 1).fun_div (((hasDerivAt_id' _).const_mul ns).const_add (1 / gs)) (by positivity)
  rw [hder.deriv]
  field_simp
  ring

/-- If dg/d ln Λ = −ns·g² + bs·g³ with bs > 0, the derivative of ln Λ − 1/(ns·g) with respect to ln Λ, written out by the chain rule, equals bs·g/ns at g = gs > 0. -/
theorem drift_of_one_loop_invariant_under_cubic_term (gs bs ns : ℝ) (hgs : 0 < gs) (hbs : 0 < bs) (hns : 0 < ns) :
    1 + deriv (fun gs ↦ (-1) / (ns * gs)) gs * ((-ns) * gs ^ 2 + bs * gs ^ 3) = bs * gs / ns := by
  have hder : HasDerivAt (fun gs ↦ (-1) / (ns * gs)) _ gs :=
    (hasDerivAt_const _ (-1)).fun_div ((hasDerivAt_id' _).const_mul ns) (by positivity)
  rw [hder.deriv]
  field_simp
  ring

/-- If dg/d ln Λ = −ns·g² + bs·g³ with bs > 0, the derivative of ln Λ − 1/(ns·g) + (bs/ns²) ln g with respect to ln Λ, written out by the chain rule, equals bs²·g²/ns² at g = gs > 0. -/
theorem drift_of_log_corrected_invariant_is_quadratic (gs bs ns : ℝ) (hgs : 0 < gs) (hbs : 0 < bs) (hns : 0 < ns) :
    1 + deriv (fun gs ↦ (-1) / (ns * gs) + bs * log gs / ns ^ 2) gs * ((-ns) * gs ^ 2 + bs * gs ^ 3) = bs ^ 2 * gs ^ 2 / ns ^ 2 := by
  have hder : HasDerivAt (fun gs ↦ (-1) / (ns * gs) + bs * log gs / ns ^ 2) _ gs :=
    ((hasDerivAt_const _ (-1)).fun_div ((hasDerivAt_id' _).const_mul ns) (by positivity)).fun_add ((((hasDerivAt_id' _).log (by positivity)).const_mul bs).div_const (ns ^ 2))
  rw [hder.deriv]
  field_simp
  ring

end CoqblinSchriefferExchangeAndItsWeak
